import Mathlib

/-!
# The Kelbg potential: completing the square and a change of variable

Two nonrelativistic point charges, treated as distinguishable, interact by the Coulomb potential in three dimensions. The Kelbg potential is their effective pair potential to first order in the interaction, for one step τ of inverse temperature. It is the Coulomb potential averaged over an intermediate separation vector and over the fraction s of the step, 0 < s < 1. The weight is the normalised product of two Gaussian free-particle density matrices for the steps (1 − s)τ and sτ.

Here ra and rb are one Cartesian component of the separation vector at the two ends of the step (rb at s = 0, ra at s = 1), and y is the same component at the fraction s. For coinciding end points, the integral over s is evaluated by substituting s = (1 + u/√(1 + u²))/2, with u a dimensionless variable.
-/

open Real

namespace TheKelbgPotentialCompletingTheSquare

/-- For s > 0 and s ≠ 1, the sum (ra − y)²/(1 − s) + (y − rb)²/s from the exponents of the two free density matrices equals (ra − rb)² plus the squared distance of y from the point s·ra + (1 − s)·rb divided by s(1 − s). -/
theorem complete_square_in_free_kernel_exponents (ra rb y s : ℝ) (hs : 0 < s) (hne : 1 - s ≠ 0) (hne1 : s * (1 - s) ≠ 0) :
    (ra - y) ^ 2 / (1 - s) + (y - rb) ^ 2 / s = (ra - rb) ^ 2 + (y - s * ra - (1 - s) * rb) ^ 2 / (s * (1 - s)) := by
  field_simp
  ring

/-- For u > 0, the step fraction s = (1 + u/√(1 + u²))/2 has the derivative ds/du = 1/(2(√(1 + u²))³). -/
theorem deriv_of_step_fraction_substitution (u : ℝ) (hu : 0 < u) :
    deriv (fun u ↦ (1 + u / √(1 + u ^ 2)) / 2) u = 1 / (2 * (√(1 + u ^ 2)) ^ 3) := by
  have hder : HasDerivAt (fun u ↦ (1 + u / √(1 + u ^ 2)) / 2) _ u :=
    (((hasDerivAt_id' _).fun_div ((((hasDerivAt_id' _).fun_pow 2).const_add 1).sqrt (by positivity)) (by positivity)).const_add 1).div_const 2
  rw [hder.deriv]
  field_simp
  rw [Real.sq_sqrt (by positivity)]
  ring

end TheKelbgPotentialCompletingTheSquare
